import Mathlib

/-!
# Labelled atoms and nuclear spin states in the dissociation of a diatomic gas

An ideal gas of homonuclear molecules X₂ is in dissociation equilibrium with its atoms X, at temperatures far above the characteristic rotational temperature θ_rot. In thought, the atoms carry labels a or b that change neither mass nor energy, so there are molecules aa, bb and ab. The partial pressures of the labelled atoms are pa and pb; p is the total pressure of the atoms when half carry each label. The pressure of each kind of molecule is the product of the pressures of its two atoms, divided by a constant. The symbol k1 is this constant, the equilibrium constant times the standard pressure, for a molecule with the rotational factor T/θ_rot, which counts all rotor levels. With the factor T/(2θ_rot), which counts every second level, the constant is 2·k1. The spin quantum number of each nucleus is s.
-/

open Real

namespace LabelledAtomsAndNuclearSpinStates

/-- If aa, bb and ab molecules all have the constant k1 and each label has the atomic pressure p/2, the molecular pressures add up to 3p²/(4·k1). -/
theorem molecular_pressure_of_half_labelled_gas_with_equal_constants (p k1 : ℝ) (hp : 0 < p) (hk1 : 0 < k1) :
    (p / 2) ^ 2 / k1 + (p / 2) ^ 2 / k1 + p / 2 * (p / 2) / k1 = 3 * p ^ 2 / (4 * k1) := by
  ring

/-- The (2s + 1)(s + 1) symmetric and (2s + 1)s antisymmetric spin states of two nuclei of spin s add up to (2s + 1)² states. -/
theorem symmetric_plus_antisymmetric_nuclear_spin_states (s : ℝ) (hs : 0 < s) :
    (2 * s + 1) * (s + 1) + (2 * s + 1) * s = (2 * s + 1) ^ 2 := by
  ring

/-- If aa and bb molecules have the constant 2·k1 and ab molecules have k1, the molecular pressures add up to (pa + pb)²/(2·k1), for any atomic pressures pa and pb. -/
theorem molecular_pressure_of_labelled_gas_with_symmetry_number (pa pb k1 : ℝ) (hpa : 0 < pa) (hpb : 0 < pb) (hk1 : 0 < k1) :
    pa ^ 2 / (2 * k1) + pb ^ 2 / (2 * k1) + pa * pb / k1 = (pa + pb) ^ 2 / (2 * k1) := by
  ring

end LabelledAtomsAndNuclearSpinStates
